# If a rigid motion never changes a differentiable energy, the forces turn with it

## Configurations, forces and rigid motions

Let $V$ be a real inner product space, in practice $\mathbb R^3$, and let finitely many particles carry labels $i$. A configuration $x$ gives each particle a position $x_i\in V$. A displacement $v$ gives each particle a vector $v_i\in V$.

An energy $E$ assigns a real number to every configuration. Its forces $F_i(x)$ are fixed by the work they do: $E$ is differentiable at every $x$, and

$$dE_x(v)=-\sum_i\langle F_i(x),v_i\rangle\qquad\text{for all } v .$$

A rigid motion applies one orthogonal map $R$ and one shift $t$ to all particles, $x_i\mapsto Rx_i+t$. Write $Rx+t$ for the moved configuration. Reflections and inversion count as orthogonal maps.

## What invariance says about the forces

Suppose $E(Rx+t)=E(x)$ for every configuration $x$. Then

$$F_i(Rx+t)=R\,F_i(x)\qquad\text{for all } x \text{ and } i .$$

This applies to a machine-learned potential that computes its energy from invariant descriptors, provided that the energy is differentiable at all configurations: forces obtained by differentiating it are automatically equivariant.

There is a converse for motions with a fixed point, and there are two consequences for symmetric molecules; all three are derived below.

## The statement in Lean

A configuration is a function `x : ι → V` on a finite label type `ι`. The linear form `work F` sends $v$ to $\sum_i\langle F_i,v_i\rangle$, and `IsForceField E F` is the displayed condition on $dE_x$. The type `V ≃ₗᵢ[ℝ] V` consists of the invertible linear maps that preserve length, and `move R t x` is $Rx+t$.

In `force_equivariant`, the hypothesis `hE` concerns one given pair $(R,t)$. No symmetry group is needed, and $V$ may have any dimension.

The restrictive hypothesis is differentiability at every configuration, including those where particles coincide. A bare Coulomb repulsion diverges there, so the theorems as stated do not cover it, nor a molecular energy that contains it. The derivations below of equivariance and of the results for symmetric molecules use derivatives only at $x$ and at the moved or relabelled configuration. By hand they therefore also work for a Coulomb repulsion at configurations without coinciding particles. The argument for the converse does not carry over directly, because it places all particles at one point. That the forces sum to zero when $E$ is invariant under all common shifts is a separate statement, which the file does not treat.

## From the chain rule to equivariance

**The work determines the forces.** If $\sum_i\langle F_i,v_i\rangle=\sum_i\langle G_i,v_i\rangle$ for all $v$, displace only particle $i$, by a vector $u$. Then $\langle F_i,u\rangle=\langle G_i,u\rangle$ for all $u$, so $F_i=G_i$.

**Forces exist.** If $V$ is complete, as every finite-dimensional $V$ is, the linear form $u\mapsto -dE_x(0,\dots,u,\dots,0)$, with $u$ in place $i$, is the inner product with a unique vector. Call it $F_i(x)$. Summing over single-particle displacements recovers the formula for $dE_x(v)$.

**The moved energy.** Let $E'(y)=E(Ry+t)$. A displacement $v$ of $y$ displaces the moved configuration by $Rv_i$, so

$$dE'_x(v)=-\sum_i\langle F_i(Rx+t),Rv_i\rangle=-\sum_i\langle R^{-1}F_i(Rx+t),v_i\rangle .$$

The last step holds because $R^{-1}$ preserves inner products.

**Equivariance.** Invariance says that $E'=E$ as functions, so their derivatives at $x$ agree. Since the work determines the forces, $R^{-1}F_i(Rx+t)=F_i(x)$. Applying $R$ gives the claim.

The energies must agree as functions, and not only at the configuration of interest. Take one particle on a line with $E(x)=x$, $R=-1$ and $t=0$. At $x=0$ the two energies agree, yet the force is $-1$ there, and equivariance would require $-1=+1$.

## When equivariant forces give back an invariant energy

Suppose that the motion has a fixed point $c$, so $Rc+t=c$, and that the forces are equivariant. Then $R^{-1}F_i(Ry+t)=F_i(y)$, and the difference $E(Ry+t)-E(y)$ has zero derivative at every $y$. It is therefore constant. With all particles at $c$ the motion changes nothing, so the constant is zero and $E$ is invariant.

A pure shift by $t\neq0$ has no fixed point, and there the converse can fail. In a uniform field $g$ the energy $E(x)=-\sum_i\langle g,x_i\rangle$ has the same force $g$ on every particle at every configuration. These forces are equivariant under shifts, yet a shift of all $N$ particles by $t$ changes the energy by $-N\langle g,t\rangle$.

## Forces in symmetric molecules

Let $\sigma$ be a permutation of the labels, for instance an exchange of identical atoms, and write $x\circ\sigma$ for the configuration with positions $x_{\sigma(i)}$. If $E(x\circ\sigma)=E(x)$ for all $x$, differentiating gives

$$\sum_j\langle F_j(x),v_j\rangle=\sum_i\langle F_i(x\circ\sigma),v_{\sigma(i)}\rangle=\sum_j\langle F_{\sigma^{-1}(j)}(x\circ\sigma),v_j\rangle .$$

Comparing the forces at $j=\sigma(i)$ gives $F_i(x\circ\sigma)=F_{\sigma(i)}(x)$.

Now let an energy-preserving motion carry each atom $i$ to the place of atom $\sigma(i)$, so that $Rx+t=x\circ\sigma$. Then

$$F_{\sigma(i)}(x)=F_i(x\circ\sigma)=F_i(Rx+t)=R\,F_i(x),$$

and the force on one atom fixes the forces on all atoms that the symmetry carries it to.

If the motion leaves every atom in place, then $F_i(x)=RF_i(x)$. For a direction $n$ with $Rn=-n$,

$$\langle n,F_i(x)\rangle=\langle Rn,RF_i(x)\rangle=-\langle n,F_i(x)\rangle,$$

so this component vanishes. In a planar molecule whose energy is invariant under reflection in its plane, all forces lie in that plane.

## A harmonic dimer

For two particles with $E=\tfrac k2\|x_0-x_1\|^2$,

$$dE_x(v)=k\langle x_0-x_1,v_0-v_1\rangle,$$

so $F_0=-k(x_0-x_1)$ and $F_1=k(x_0-x_1)$. A rigid motion turns $x_0-x_1$ into $R(x_0-x_1)$, which has the same length, so the energy is invariant. For $k>0$ this is a spring of stiffness $k$ and natural length zero. It is a toy model and not a realistic chemical bond, whose equilibrium length is positive. The calculation holds for any real $k$.

## The complete file

```lean
import Mathlib

open Finset

namespace ForceEquivariance

noncomputable section

variable {ι V : Type*} [Fintype ι] [NormedAddCommGroup V] [InnerProductSpace ℝ V]

/-- The work `∑ i, ⟪F i, v i⟫` done by forces `F` along displacements `v`, as a linear form
in `v`. -/
def work (F : ι → V) : (ι → V) →L[ℝ] ℝ :=
  ∑ i, (innerSL ℝ (F i)).comp (ContinuousLinearMap.proj (R := ℝ) (φ := fun _ : ι => V) i)

/-- `F` is the force field of the energy `E`: at every configuration `E` is differentiable and
its differential is minus the work of the forces. -/
def IsForceField (E : (ι → V) → ℝ) (F : (ι → V) → ι → V) : Prop :=
  ∀ x, HasFDerivAt E (-(work (F x))) x

/-- The rigid motion that applies the orthogonal map `R` to every position and then shifts
every position by `t`. -/
def move (R : V ≃ₗᵢ[ℝ] V) (t : V) (x : ι → V) : ι → V := fun i => R (x i) + t

lemma work_apply (F v : ι → V) : work F v = ∑ i, inner ℝ (F i) (v i) := by
  simp [work]

/-- Forces that do the same work along all displacements are equal. -/
theorem work_injective {F G : ι → V} (h : work F = work G) : F = G := by
  classical
  have key : ∀ (H : ι → V) (i : ι) (v : V), work H (Pi.single i v) = inner ℝ (H i) v := by
    intro H i v
    rw [work_apply, Finset.sum_eq_single i]
    · simp
    · intro j _ hj
      simp [Pi.single_eq_of_ne hj]
    · simp
  funext i
  apply ext_inner_right ℝ
  intro v
  rw [← key F i v, ← key G i v, h]

/-- If `V` is complete, every differentiable energy has a force field. -/
theorem exists_forceField [CompleteSpace V] {E : (ι → V) → ℝ} (hE : Differentiable ℝ E) :
    ∃ F, IsForceField E F := by
  classical
  refine ⟨fun x i => -(InnerProductSpace.toDual ℝ V).symm
    ((fderiv ℝ E x).comp (ContinuousLinearMap.single ℝ (fun _ : ι => V) i)), fun x => ?_⟩
  refine (hE x).hasFDerivAt.congr_fderiv (ContinuousLinearMap.ext fun v => ?_)
  -- split the displacement into displacements of single particles
  calc fderiv ℝ E x v = fderiv ℝ E x (∑ i, Pi.single i (v i)) := by
        rw [Finset.univ_sum_single]
    _ = ∑ i, fderiv ℝ E x (Pi.single i (v i)) := map_sum _ _ _
    _ = _ := by
        simp [work_apply, inner_neg_left, InnerProductSpace.toDual_symm_apply]

/-- Chain rule: the energy of the moved configuration has as its forces the forces at the moved
configuration, turned back by the inverse of `R`. -/
theorem hasFDerivAt_moved {E : (ι → V) → ℝ} {F : (ι → V) → ι → V} (hF : IsForceField E F)
    (R : V ≃ₗᵢ[ℝ] V) (t : V) (x : ι → V) :
    HasFDerivAt (fun y => E (move R t y))
      (-(work fun i => R.symm (F (move R t x) i))) x := by
  have hm : HasFDerivAt (move R t) (ContinuousLinearMap.pi fun i : ι =>
      (R.toContinuousLinearEquiv : V →L[ℝ] V).comp
        (ContinuousLinearMap.proj (R := ℝ) (φ := fun _ : ι => V) i)) x :=
    hasFDerivAt_pi.2 fun i => ((R.toContinuousLinearEquiv : V →L[ℝ] V).comp
      (ContinuousLinearMap.proj (R := ℝ) (φ := fun _ : ι => V) i)).hasFDerivAt.add_const t
  refine ((hF (move R t x)).comp x hm).congr_fderiv (ContinuousLinearMap.ext fun v => ?_)
  change -(work (F (move R t x)) (fun i => R (v i))) = -(work _ v)
  rw [work_apply, work_apply]
  congr 1
  refine Finset.sum_congr rfl fun i _ => ?_
  -- the adjoint of an orthogonal map is its inverse
  rw [← R.inner_map_map (R.symm (F (move R t x) i)) (v i), R.apply_symm_apply]

/-- Equivariance of forces: if a rigid motion leaves the energy unchanged, the forces at the
moved configuration are the original forces turned by `R`. -/
theorem force_equivariant {E : (ι → V) → ℝ} {F : (ι → V) → ι → V} (hF : IsForceField E F)
    {R : V ≃ₗᵢ[ℝ] V} {t : V} (hE : ∀ x, E (move R t x) = E x) (x : ι → V) (i : ι) :
    F (move R t x) i = R (F x i) := by
  have h := hasFDerivAt_moved hF R t x
  rw [show (fun y => E (move R t y)) = E from funext hE] at h
  have h2 : R.symm (F (move R t x) i) = F x i :=
    congrFun (work_injective (neg_injective (h.unique (hF x)))) i
  rw [← h2, R.apply_symm_apply]

/-- For a rigid motion with a fixed point `c`, the energy is invariant exactly when the forces
are equivariant. -/
theorem invariant_iff_equivariant {E : (ι → V) → ℝ} {F : (ι → V) → ι → V}
    (hF : IsForceField E F) {R : V ≃ₗᵢ[ℝ] V} {t c : V} (hc : R c + t = c) :
    (∀ x, E (move R t x) = E x) ↔ ∀ x i, F (move R t x) i = R (F x i) := by
  refine ⟨fun hE => force_equivariant hF hE, fun h x => ?_⟩
  -- the energy difference has zero derivative
  have hd : ∀ y, HasFDerivAt (fun z => E (move R t z) - E z) (0 : (ι → V) →L[ℝ] ℝ) y := by
    intro y
    refine ((hasFDerivAt_moved hF R t y).fun_sub (hF y)).congr_fderiv ?_
    have hy : (fun i => R.symm (F (move R t y) i)) = F y := by
      funext i
      rw [h y i, R.symm_apply_apply]
    rw [hy, sub_self]
  have hconst := is_const_of_fderiv_eq_zero (fun y => (hd y).differentiableAt)
    (fun y => (hd y).fderiv) x (fun _ => c)
  -- and it vanishes when all particles sit at the fixed point
  have hfix : move R t (fun _ : ι => c) = fun _ => c := funext fun _ => hc
  simp only [hfix, sub_self] at hconst
  exact sub_eq_zero.mp hconst

/-- In a uniform field `g` the forces are the same at all configurations, yet a common shift by
`t` changes the energy by `-N ⟪g, t⟫`, where `N` is the number of particles. -/
theorem uniform_field (g : V) :
    IsForceField (fun x : ι → V => -(work (fun _ => g) x)) (fun _ _ => g) ∧
    ∀ (t : V) (x : ι → V), -(work (fun _ => g) (move (LinearIsometryEquiv.refl ℝ V) t x)) =
      -(work (fun _ => g) x) - Fintype.card ι * inner ℝ g t := by
  refine ⟨fun x => (-(work fun _ : ι => g)).hasFDerivAt, fun t x => ?_⟩
  simp only [work_apply, move, LinearIsometryEquiv.coe_refl, id_eq, inner_add_right,
    Finset.sum_add_distrib, Finset.sum_const, Finset.card_univ, nsmul_eq_mul]
  ring

/-- If relabelling the particles by `σ` leaves the energy unchanged, the forces are relabelled
in the same way as the positions. -/
theorem force_relabel {E : (ι → V) → ℝ} {F : (ι → V) → ι → V} (hF : IsForceField E F)
    {σ : Equiv.Perm ι} (hσ : ∀ x, E (fun i => x (σ i)) = E x) (x : ι → V) (i : ι) :
    F (fun j => x (σ j)) i = F x (σ i) := by
  let P : (ι → V) →L[ℝ] (ι → V) := ContinuousLinearMap.pi fun i =>
    ContinuousLinearMap.proj (R := ℝ) (φ := fun _ : ι => V) (σ i)
  have h := (hF (P x)).comp x P.hasFDerivAt
  rw [show E ∘ P = E from funext hσ] at h
  have hw : (-(work (F (P x)))).comp P = -(work fun j => F (P x) (σ.symm j)) := by
    refine ContinuousLinearMap.ext fun v => ?_
    change -(work (F (P x)) (fun i => v (σ i))) = -(work _ v)
    rw [work_apply, work_apply]
    congr 1
    exact Fintype.sum_equiv σ _ _ fun i => by simp
  rw [hw] at h
  have h2 : F (P x) (σ.symm (σ i)) = F x (σ i) :=
    congrFun (work_injective (neg_injective (h.unique (hF x)))) (σ i)
  rw [σ.symm_apply_apply] at h2
  exact h2

/-- Symmetry-equivalent atoms: if a rigid motion and a relabelling `σ` both preserve the energy,
and the motion carries each atom `i` to the place of atom `σ i`, then `R` carries the force on
`i` to the force on `σ i`. -/
theorem force_equivalent_atoms {E : (ι → V) → ℝ} {F : (ι → V) → ι → V}
    (hF : IsForceField E F) {R : V ≃ₗᵢ[ℝ] V} {t : V} (hE : ∀ x, E (move R t x) = E x)
    {σ : Equiv.Perm ι} (hσ : ∀ x, E (fun i => x (σ i)) = E x)
    {x : ι → V} (hx : ∀ i, R (x i) + t = x (σ i)) (i : ι) :
    F x (σ i) = R (F x i) := by
  have hm : move R t x = fun j => x (σ j) := funext hx
  rw [← force_relabel hF hσ x i, ← hm]
  exact force_equivariant hF hE x i

/-- If an energy-preserving rigid motion fixes every atom of a configuration and `R` reverses
the direction `n`, then no force at that configuration has a component along `n`. -/
theorem force_in_mirror_plane {E : (ι → V) → ℝ} {F : (ι → V) → ι → V}
    (hF : IsForceField E F) {R : V ≃ₗᵢ[ℝ] V} {t n : V} (hE : ∀ x, E (move R t x) = E x)
    (hn : R n = -n) {x : ι → V} (hx : ∀ i, R (x i) + t = x i) (i : ι) :
    inner ℝ n (F x i) = 0 := by
  have hm : move R t x = x := funext hx
  have hf := force_equivariant hF hE x i
  rw [hm] at hf
  have h := R.inner_map_map n (F x i)
  rw [hn, ← hf, inner_neg_left] at h
  linarith

/-- The harmonic dimer with energy `k/2 ‖x₀ - x₁‖²` has the forces `∓ k (x₀ - x₁)`, and its
energy is invariant under all rigid motions. -/
theorem harmonic_dimer_witness (k : ℝ) :
    IsForceField (fun x : Fin 2 → V => k / 2 * ‖x 0 - x 1‖ ^ 2)
      (fun x => ![-(k • (x 0 - x 1)), k • (x 0 - x 1)]) ∧
    ∀ (R : V ≃ₗᵢ[ℝ] V) (t : V) (x : Fin 2 → V),
      k / 2 * ‖move R t x 0 - move R t x 1‖ ^ 2 = k / 2 * ‖x 0 - x 1‖ ^ 2 := by
  constructor
  · intro x
    let D : (Fin 2 → V) →L[ℝ] V :=
      ContinuousLinearMap.proj (R := ℝ) (φ := fun _ : Fin 2 => V) 0 -
        ContinuousLinearMap.proj (R := ℝ) (φ := fun _ : Fin 2 => V) 1
    have h := (D.hasFDerivAt (x := x)).norm_sq.const_mul (k / 2)
    refine h.congr_fderiv (ContinuousLinearMap.ext fun v => ?_)
    simp [D, work_apply, Fin.sum_univ_two, inner_smul_left, inner_sub_left]
    ring
  · intro R t x
    simp only [move, add_sub_add_right_eq_sub, ← map_sub, R.norm_map]

end

end ForceEquivariance
```

```lean
#print axioms ForceEquivariance.invariant_iff_equivariant
#print axioms ForceEquivariance.uniform_field
#print axioms ForceEquivariance.force_equivalent_atoms
#print axioms ForceEquivariance.force_in_mirror_plane
```

```
'ForceEquivariance.invariant_iff_equivariant' depends on axioms: [propext, Classical.choice, Quot.sound]
'ForceEquivariance.uniform_field' depends on axioms: [propext, Classical.choice, Quot.sound]
'ForceEquivariance.force_equivalent_atoms' depends on axioms: [propext, Classical.choice, Quot.sound]
'ForceEquivariance.force_in_mirror_plane' depends on axioms: [propext, Classical.choice, Quot.sound]
```

## How the Lean proof follows the derivation

`work_injective` displaces one particle at a time: `Pi.single i v` is the displacement that moves only particle `i`, and `key` evaluates the work along it. `exists_forceField` uses the same displacements in the other direction. It takes each force from `InnerProductSpace.toDual`, the correspondence between vectors and continuous linear forms, which is where completeness enters.

`hasFDerivAt_moved` is the chain rule. The fact `hm` gives the derivative of the motion, which applies `R` to each displacement and has no trace of `t`. Composition with `hF` produces the derivative of the moved energy, and `congr_fderiv` replaces it by the wanted form once the two agree on every `v`. The final rewrite with `R.inner_map_map` moves `R` across the inner product.

In `force_equivariant`, `funext hE` turns invariance at all configurations into an equality of functions. The same function then has two derivatives at `x`; `h.unique` identifies them, and `work_injective` passes from equal work to equal forces.

`invariant_iff_equivariant` gets one direction from that theorem. For the other, `hd` states that the energy difference has zero derivative, `is_const_of_fderiv_eq_zero` makes it constant, and `hfix` evaluates it with all particles at `c`. `uniform_field` treats the counterexample for shifts; its energy is linear and so is its own derivative.

`force_relabel` repeats the chain rule with the linear map `P`, which permutes positions, and `Fintype.sum_equiv` performs the change of summation index. `force_equivalent_atoms` combines it with equivariance, through the equality `hm` between the moved and the relabelled configuration. In `force_in_mirror_plane`, the rewrites produce the equation that makes the component equal to its own negative, and `linarith` concludes that it is zero.

`harmonic_dimer_witness` differentiates the squared norm of the linear map `D`, which sends $x$ to $x_0-x_1$. Its second half cancels the shift and uses `R.norm_map`.
